import Mathlib

/-!
# Magnetic shielding of a closed-shell atom from the Z-derivative of its energy

For a free, nonrelativistic closed-shell atom or ion, Lamb's formula and the Hellmann–Feynman theorem give the magnetic shielding at the nucleus as σ = −(α²/3) dE/dZ. Here α is the fine-structure constant, E the field-free energy in hartree, and Z the nuclear charge, varied continuously at fixed electron number.

The model is one Slater determinant of filled hydrogenic subshells sharing an effective charge ζ. Its energy is nu·ζ²/2 − nu·Z·ζ + Cs·ζ, where nu = Σ 1/nᵢ² sums over the electrons' principal quantum numbers and Cs is the electron repulsion energy at ζ = 1. For Z > Cs/nu, the optimum is ζ = Z − Cs/nu.

For two or ten electrons, treating the repulsion as a perturbation of strength 1/Z gives E = −nu·Z²/2 + Cs·Z + eta2 + eta3/Z + …, with Z-independent second- and third-order coefficients eta2 and eta3.
-/

open Real

namespace MagneticShieldingOfAClosedShell

/-- For positive Z, nu and Cs, the model energy at the effective charge ζ = Z − Cs/nu equals −(nu/2)(Z − Cs/nu)². -/
theorem model_energy_at_optimal_effective_charge (Z nu Cs : ℝ) (hZ : 0 < Z) (hnu : 0 < nu) (hCs : 0 < Cs) :
    nu * (Z - Cs / nu) ^ 2 / 2 - nu * Z * (Z - Cs / nu) + Cs * (Z - Cs / nu) = (-nu) / 2 * (Z - Cs / nu) ^ 2 := by
  field_simp
  ring

/-- For positive Z, nu and Cs, the model energy with ζ = Z − Cs/nu inserted satisfies −dE/dZ = nu·Z − Cs, the derivative being taken at fixed nu and Cs. -/
theorem neg_deriv_model_energy_wrt_nuclear_charge (Z nu Cs : ℝ) (hZ : 0 < Z) (hnu : 0 < nu) (hCs : 0 < Cs) :
    -deriv (fun Z ↦ nu * (Z - Cs / nu) ^ 2 / 2 - nu * Z * (Z - Cs / nu) + Cs * (Z - Cs / nu)) Z = nu * Z - Cs := by
  have hder : HasDerivAt (fun Z ↦ nu * (Z - Cs / nu) ^ 2 / 2 - nu * Z * (Z - Cs / nu) + Cs * (Z - Cs / nu)) _ Z :=
    ((((((hasDerivAt_id' _).sub_const (Cs / nu)).fun_pow 2).const_mul nu).div_const 2).fun_sub (((hasDerivAt_id' _).const_mul nu).fun_mul ((hasDerivAt_id' _).sub_const (Cs / nu)))).fun_add (((hasDerivAt_id' _).sub_const (Cs / nu)).const_mul Cs)
  rw [hder.deriv]
  ring

/-- With Z, nu, Cs, eta2 and eta3 all assumed positive, the energy expansion cut off after the term eta3/Z satisfies −dE/dZ = nu·Z − Cs + eta3/Z², which does not contain eta2. -/
theorem neg_deriv_truncated_energy_expansion_wrt_nuclear_charge (Z nu Cs eta2 eta3 : ℝ) (hZ : 0 < Z) (hnu : 0 < nu) (hCs : 0 < Cs) (heta2 : 0 < eta2)
    (heta3 : 0 < eta3) :
    -deriv (fun Z ↦ (-nu) * Z ^ 2 / 2 + Cs * Z + eta2 + eta3 / Z) Z = nu * Z - Cs + eta3 / Z ^ 2 := by
  have hder : HasDerivAt (fun Z ↦ (-nu) * Z ^ 2 / 2 + Cs * Z + eta2 + eta3 / Z) _ Z :=
    ((((((hasDerivAt_id' _).fun_pow 2).const_mul (-nu)).div_const 2).fun_add ((hasDerivAt_id' _).const_mul Cs)).add_const eta2).fun_add ((hasDerivAt_const _ eta3).fun_div (hasDerivAt_id' _) (by positivity))
  rw [hder.deriv]
  ring

end MagneticShieldingOfAClosedShell
